import Mathlib

/-!
# Variables acceptance sampling with known and unknown standard deviation

A lot is judged against a lower limit L from n independent normal readings with mean μ, standard deviation σ (written sg), sample mean X̄ and sample standard deviation S. A fraction nonconforming p has upper-tail standard normal point z_p = (μ−L)/σ. Fractions p₁ < p₂, with points z₁, z₂ and lot means m1, m2, carry producer's risk α and consumer's risk β, whose upper-tail points are za and zb; d = z₁−z₂.

With σ known, the lot is accepted when X̄ ≥ L+k₀σ, where k₀ = (za·z₂+zb·z₁)/(za+zb); the unrounded sample size is n₀ = ((za+zb)/d)². In the two theorems on k₀, zz is z₂, so zz+d is z₁. Three individual readings are x1, x2, x3.

With σ unknown, the acceptance statistic is Q = (X̄−L)/S = (zz+x/√n)/w, where now zz = z_p, x = √n(X̄−μ)/σ and w = S/σ.
-/

open Real

namespace VariablesAcceptanceSamplingWithKnownAnd

/-- For positive za, zb, d and z₂, the known-σ plan satisfies √n₀·(z₁ − k₀) = za, the normal point of the producer's risk. -/
theorem scaled_margin_above_k0_eq_producer_risk_point (za zb d zz : ℝ) (hza : 0 < za) (hzb : 0 < zb) (hd : 0 < d) (hzz : 0 < zz) :
    (za + zb) / d * (zz + d - (za * zz + zb * (zz + d)) / (za + zb)) = za := by
  field_simp
  ring

/-- For positive za, zb, d and z₂, the known-σ plan satisfies √n₀·(k₀ − z₂) = zb, the normal point of the consumer's risk. -/
theorem scaled_margin_below_k0_eq_consumer_risk_point (za zb d zz : ℝ) (hza : 0 < za) (hzb : 0 < zb) (hd : 0 < d) (hzz : 0 < zz) :
    (za + zb) / d * ((za * zz + zb * (zz + d)) / (za + zb) - zz) = zb := by
  field_simp
  ring

/-- For three readings, the log-likelihood ratio of lot mean m1 to lot mean m2, written as the sum of ((xᵢ − m2)² − (xᵢ − m1)²)/(2σ²), equals 3(m1 − m2)/σ² times the amount by which the sample mean exceeds the midpoint (m1 + m2)/2. -/
theorem log_likelihood_ratio_of_three_readings_via_sample_mean (sg x1 x2 x3 m1 m2 : ℝ) (hsg : 0 < sg) :
    ((x1 - m2) ^ 2 - (x1 - m1) ^ 2 + (x2 - m2) ^ 2 - (x2 - m1) ^ 2 + (x3 - m2) ^ 2 - (x3 - m1) ^ 2) / (2 * sg ^ 2) = 3 * (m1 - m2) / sg ^ 2 * ((x1 + x2 + x3) / 3 - (m1 + m2) / 2) := by
  ring

/-- For positive z_p, n and w, the scaled deviation √n·(Q − z_p) of the unknown-σ acceptance statistic equals (x − z_p·√n·(w − 1))/w, with x the standardized sample mean and w = S/σ. -/
theorem scaled_deviation_of_acceptance_statistic (zz n w x : ℝ) (hzz : 0 < zz) (hn : 0 < n) (hw : 0 < w) :
    √n * ((zz + x / √n) / w - zz) = (x - zz * √n * (w - 1)) / w := by
  field_simp
  ring

end VariablesAcceptanceSamplingWithKnownAnd
